import Mathlib

/-!
# Violation of the hypervirial relation from oscillator strengths and the origin dependence of the rotatory strength

Consider a transition from a ground state 0 of symmetry A to an excited state n of symmetry B in a molecule with a C₂ axis along z, with real wavefunctions and atomic units. With r and p the total electronic position and momentum, define real vectors d = ⟨0|r|n⟩ and v by ⟨n|p|0⟩ = iv. By symmetry they lie in the xy plane, with components dx, dy and vx, vy. The excitation energy is w > 0, and d is nonzero. Exact eigenstates obey the hypervirial relation v = wd; approximate states may violate it.

The length-form oscillator strength is fLs = (2/3)w|d|², and the mixed-form one is fMs = (2/3)d·v. Moving the operators' origin to height a on the z axis changes the length-gauge rotatory strength to R(a) = R(0) + ss·a, with slope ss = (dx·vy − dy·vx)/2.
-/

open Real

namespace ViolationOfTheHypervirialRelationFrom

/-- The component of the violation v − wd along d, divided by w|d|, equals fMs/fLs − 1, the ratio of the mixed-form to the length-form oscillator strength minus one. -/
theorem parallel_hypervirial_violation_from_oscillator_strengths (dx dy vx vy w fLs fMs : ℝ) (hw : 0 < w) (hne : w * (dx ^ 2 + dy ^ 2) ≠ 0)
    (hne1 : fLs ≠ 0) (efLs : fLs = 2 * w * (dx ^ 2 + dy ^ 2) / 3)
    (efMs : fMs = 2 * (dx * vx + dy * vy) / 3) :
    (dx * (vx - w * dx) + dy * (vy - w * dy)) / (w * (dx ^ 2 + dy ^ 2)) = fMs / fLs - 1 := by
  subst efMs efLs
  grind

/-- The component of the violation v − wd at right angles to d (positive on the anticlockwise side, seen from positive z), divided by w|d|, equals 4·ss/(3·fLs). Here ss is the slope of the length-gauge rotatory strength against the origin height and fLs is the length-form oscillator strength. -/
theorem perpendicular_hypervirial_violation_from_rotatory_strength_slope (dx dy vx vy w fLs ss : ℝ) (hw : 0 < w) (hne : w * (dx ^ 2 + dy ^ 2) ≠ 0)
    (hne1 : 3 * fLs ≠ 0) (efLs : fLs = 2 * w * (dx ^ 2 + dy ^ 2) / 3)
    (ess : ss = (dx * vy - dy * vx) / 2) :
    (dx * (vy - w * dy) - dy * (vx - w * dx)) / (w * (dx ^ 2 + dy ^ 2)) = 4 * ss / (3 * fLs) := by
  subst ess efLs
  field_simp
  ring

end ViolationOfTheHypervirialRelationFrom
